import Mathlib

/-!
# Mean and saddle point of the threshold-shift distribution in a nanosheet pMOS transistor

After bias-temperature stress, a model nanosheet pMOS transistor holds a Poisson-distributed number of charged traps with mean Ns > 0. Each trap raises the magnitude of the threshold voltage by an exponentially distributed step of mean h. The steps add and are independent of one another and of the number of traps. The total shift Y, in units of h, then has the cumulant generating function K(s) = ln⟨exp(sY)⟩ = Ns·s/(1 − s) for s < 1, where s is the dimensionless variable conjugate to Y. The theorems take this form of K as given and concern its derivative K′ with respect to s. The symbol ys > 0 is a shift level in units of h, and sad = 1 − √(Ns/ys) is the saddle point in s, used for ys > Ns to approximate the probability that Y exceeds ys.
-/

open Real

namespace MeanAndSaddlePointOfThe

/-- The derivative of K(s) = Ns·s/(1 − s) at s = 0, which is the mean threshold shift in units of h, equals the mean number of traps Ns. -/
theorem cgf_deriv_at_zero_eq_mean_trap_number (Ns : ℝ) (hNs : 0 < Ns) :
    deriv (fun s ↦ Ns * s / (1 - s)) 0 = Ns := by
  have hder : HasDerivAt (fun s ↦ Ns * s / (1 - s)) _ 0 :=
    ((hasDerivAt_id' _).const_mul Ns).fun_div ((hasDerivAt_id' _).const_sub 1) (by positivity)
  rw [hder.deriv]
  ring

/-- For positive Ns and ys, the point sad = 1 − √(Ns/ys) satisfies the saddle-point condition K′(sad) = ys, where K(s) = Ns·s/(1 − s). -/
theorem saddle_point_solves_cgf_deriv_eq_shift (Ns ys sad : ℝ) (hNs : 0 < Ns) (hys : 0 < ys) (hne : 1 - sad ≠ 0)
    (esad : sad = 1 - √(Ns / ys)) :
    deriv (fun s ↦ Ns * s / (1 - s)) sad = ys := by
  subst esad
  have hder : HasDerivAt (fun s ↦ Ns * s / (1 - s)) _ (1 - √(Ns / ys)) :=
    ((hasDerivAt_id' _).const_mul Ns).fun_div ((hasDerivAt_id' _).const_sub 1) (by positivity)
  rw [hder.deriv]
  grind

end MeanAndSaddlePointOfThe
